import Mathlib

/-!
# Colour conductivity and self-diffusion: temperature, sample size and friction

A liquid contains Ns identical classical molecules of mass ms, half with colour +1 and half with colour −1, at zero total momentum. From time t = 0 a field exerts the force f times the colour on each molecule, and a thermostat removes the heat. For colour-blind dynamics, linear response gives the steady drift u = [Ns/(Ns − 1)]·f·D/x of the positive molecules. Here D is the self-diffusion coefficient and x = kT is the thermal energy. D is assumed proportional to exp(−en/x), with activation energy en. In a separate pair-friction model, whose friction may depend on colour, the mean drift obeys du/dt = −g·u + f/ms, where g is the decay rate of the colour flow, set by the friction between unlike colours. These physical relations are premises; the theorems verify calculus and algebra steps based on them.
-/

open Real

namespace ColourConductivityAndSelfDiffusionTemperature

/-- For positive x and en, the temperature factor exp(−en/x)/x of the drift has the logarithmic slope en/x − 1, where the slope is x times the derivative of the factor's logarithm with respect to x. -/
theorem log_slope_of_drift_with_temperature (x en : ℝ) (hx : 0 < x) (hen : 0 < en) :
    x * deriv (fun x ↦ log (exp ((-en) / x) / x)) x = en / x - 1 := by
  have hder : HasDerivAt (fun x ↦ log (exp ((-en) / x) / x)) _ x :=
    (((hasDerivAt_const _ (-en)).fun_div (hasDerivAt_id' _) (by positivity)).exp.fun_div (hasDerivAt_id' _) (by positivity)).log (by positivity)
  rw [hder.deriv]
  field_simp
  ring

/-- For positive Ns ≠ 1, the finite-size factor Ns/(Ns − 1) in the drift exceeds one by 1/(Ns − 1). -/
theorem finite_size_factor_excess_over_one (Ns : ℝ) (hNs : 0 < Ns) (hne : Ns - 1 ≠ 0) :
    Ns / (Ns - 1) - 1 = 1 / (Ns - 1) := by
  field_simp
  ring

/-- For positive ms, f and g, the drift u(t) = [f/(ms·g)]·(1 − exp(−g·t)) satisfies du/dt = −g·u + f/ms at every time t > 0. -/
theorem exponential_drift_solves_friction_equation (ms f g t : ℝ) (hms : 0 < ms) (hf : 0 < f) (hg : 0 < g) (ht : 0 < t) :
    deriv (fun t ↦ f / (ms * g) * (1 - exp ((-g) * t))) t = (-g) * f / (ms * g) * (1 - exp ((-g) * t)) + f / ms := by
  have hder : HasDerivAt (fun t ↦ f / (ms * g) * (1 - exp ((-g) * t))) _ t :=
    (((hasDerivAt_id' _).const_mul (-g)).exp.const_sub 1).const_mul (f / (ms * g))
  rw [hder.deriv]
  field_simp
  ring

end ColourConductivityAndSelfDiffusionTemperature
